import Mathlib

/-!
# Kink attachment and relaxation of the adatom coverage

Adatoms on the terraces of a crystal enter it at kinks in the steps, and atoms at the kinks return to empty terrace sites. The adatoms form an ideal lattice gas of uniform coverage, the occupied fraction of the terrace sites, and each kink exchanges atoms with one adjacent site. At coverage y, the attachment rate per kink is kf·y and the detachment rate is kr·(1 − y), with the rate constants kf and kr. The equilibrium coverage is kr/(kf + kr).

For the relaxation, the vapour flux is stopped at time zero, when the coverage is s0. No adatoms desorb, and the numbers of kinks and terrace sites stay fixed. The time since then is t, and ms is the number of terrace sites per kink.
-/

open Real

namespace KinkAttachmentAndRelaxationOfThe

/-- The net attachment rate per kink, attachment minus detachment, equals the sum of the two rate constants times the excess of the coverage over its equilibrium value. -/
theorem net_attachment_rate_eq_linear_in_excess_coverage (kf kr y : ℝ) (hkf : 0 < kf) (hkr : 0 < kr) (hy : 0 < y) :
    kf * y - kr * (1 - y) = (kf + kr) * (y - kr / (kf + kr)) := by
  field_simp
  ring

/-- For a coverage that relaxes exponentially from s0 to its equilibrium value with the time constant ms/(kf + kr), the time derivative times the number of terrace sites per kink equals −(kf + kr) times the excess coverage remaining at time t. -/
theorem sites_mul_deriv_of_exponential_coverage_relaxation (t kf kr ms s0 : ℝ) (ht : 0 < t) (hkf : 0 < kf) (hkr : 0 < kr) (hms : 0 < ms)
    (hs0 : 0 < s0) :
    ms * deriv (fun t ↦ kr / (kf + kr) + (s0 - kr / (kf + kr)) * exp ((-(kf + kr)) * t / ms)) t = (-(kf + kr)) * (s0 - kr / (kf + kr)) * exp ((-(kf + kr)) * t / ms) := by
  have hder : HasDerivAt (fun t ↦ kr / (kf + kr) + (s0 - kr / (kf + kr)) * exp ((-(kf + kr)) * t / ms)) _ t :=
    ((((hasDerivAt_id' _).const_mul (-(kf + kr))).div_const ms).exp.const_mul (s0 - kr / (kf + kr))).const_add (kr / (kf + kr))
  rw [hder.deriv]
  field_simp

end KinkAttachmentAndRelaxationOfThe
